import Mathlib

/-!
# Elasticity and mixing entropy of a clamped hydride film

A cubic crystal film with a (001) surface takes up hydrogen while a rigid substrate fixes its lateral size. Elasticity is linear, and the top surface carries no traction. A and B are the elastic constants C₁₁ and C₁₂ of the film, both taken as positive. y is the elastic strain along each of the two in-plane axes, and z is the elastic strain along the film normal. Without shear, the elastic energy density is (A + B)y² + Az²/2 + 2Byz. The biaxial modulus is A + B − 2B²/A.

Hydrogen fills equivalent sites at random, at most one atom per site, and x is the fraction of sites filled. The mixing entropy contributes kT/(x(1 − x)) to the second derivative of the free energy per site with respect to x, where k is Boltzmann's constant and T the temperature.
-/

open Real

namespace ElasticityAndMixingEntropyOfA

/-- The derivative of the elastic energy density with respect to the normal strain, which is the normal stress, vanishes at the normal strain −2By/A. -/
theorem normal_stress_zero_at_relaxed_strain (A B y : ℝ) (hA : 0 < A) (hB : 0 < B) :
    deriv (fun z ↦ (A + B) * y ^ 2 + A * z ^ 2 / 2 + 2 * B * y * z) ((-2) * B * y / A) = 0 := by
  have hder : HasDerivAt (fun z ↦ (A + B) * y ^ 2 + A * z ^ 2 / 2 + 2 * B * y * z) _ ((-2) * B * y / A) :=
    (((((hasDerivAt_id' _).fun_pow 2).const_mul A).div_const 2).const_add ((A + B) * y ^ 2)).fun_add ((hasDerivAt_id' _).const_mul (2 * B * y))
  rw [hder.deriv]
  grind

/-- At the normal strain −2By/A, the elastic energy density equals the biaxial modulus times the square of the in-plane strain. -/
theorem relaxed_energy_density_eq_biaxial_modulus_mul_sq (A B y : ℝ) (hA : 0 < A) (hB : 0 < B) :
    (A + B) * y ^ 2 + A * ((-2) * B * y / A) ^ 2 / 2 + 2 * B * y * ((-2) * B * y / A) = (A + B - 2 * B ^ 2 / A) * y ^ 2 := by
  field_simp
  ring

/-- At the normal strain −2By/A, the in-plane stress (A + B)y + Bz equals the biaxial modulus times the in-plane strain. -/
theorem in_plane_stress_eq_biaxial_modulus_mul_strain (A B y : ℝ) (hA : 0 < A) (hB : 0 < B) :
    (A + B) * y + B * ((-2) * B * y / A) = (A + B - 2 * B ^ 2 / A) * y := by
  ring

/-- The factor 1/(x(1 − x)) in the entropy contribution to the free-energy curvature equals 4 plus (1 − 2x)²/(x(1 − x)). -/
theorem mixing_curvature_factor_eq_four_add_remainder (x : ℝ) (hx : 0 < x) (hne : x * (1 - x) ≠ 0) :
    1 / (x * (1 - x)) = 4 + (1 - 2 * x) ^ 2 / (x * (1 - x)) := by
  grind

end ElasticityAndMixingEntropyOfA
